import Mathlib

/-!
# Ostwald ripening of metal islands under interface control

Hemispherical metal islands on a substrate exchange atoms through a well-mixed vapour, with evaporation and condensation at their surfaces setting the rate. The total island volume is constant. An island of radius R follows dR/dt = k(1/R* − 1/R), where k is a positive constant and R* is the critical radius, at which an island neither grows nor shrinks. The total volume then changes at 2πk times the sum of R²(1/R* − 1/R) over the islands.

The length a sets the radii a, 2a and 3a of three example islands. The variable u is the reduced radius R/R*, and τ = ln(R*(t)/R*(0)) serves as time. With γ = k/(R* dR*/dt), the reduced rate law is du/dτ = γ(1 − 1/u) − u. The self-similar size distribution, for γ = 4, is g(u) = 24u/(2 − u)⁵ · exp(−3u/(2 − u)) on 0 < u < 2, and y stands for u/(2 − u).
-/

open Real

namespace OstwaldRipeningOfMetalIslandsUnder

/-- For islands of radii a, 2a and 3a, with the critical radius set to their mean 2a, the sum of R²(1/R* − 1/R) is a rather than zero. -/
theorem volume_sum_eq_a_of_critical_radius_eq_mean (a : ℝ) (ha : 0 < a) :
    a ^ 2 * (1 / (2 * a) - 1 / a) + (2 * a) ^ 2 * (1 / (2 * a) - 1 / (2 * a)) + (3 * a) ^ 2 * (1 / (2 * a) - 1 / (3 * a)) = a := by
  field_simp
  ring

/-- For the same three islands, with the critical radius set to 7a/3, the sum of R²(1/R* − 1/R) is zero. -/
theorem volume_sum_eq_zero_of_critical_radius_eq_seven_thirds (a : ℝ) (ha : 0 < a) :
    a ^ 2 * (3 / (7 * a) - 1 / a) + (2 * a) ^ 2 * (3 / (7 * a) - 1 / (2 * a)) + (3 * a) ^ 2 * (3 / (7 * a) - 1 / (3 * a)) = 0 := by
  ring

/-- For γ = 4, the right-hand side of the reduced rate law equals −(2 − u)²/u. -/
theorem reduced_growth_rate_at_gamma_four (u : ℝ) (hu : 0 < u) :
    4 * (1 - 1 / u) - u = (-(2 - u) ^ 2) / u := by
  field_simp
  ring

/-- The derivative of 2/(2 − u) + ln(2 − u) with respect to u is u/(2 − u)². -/
theorem deriv_antiderivative_for_size_distribution (u : ℝ) (hu : 0 < u) (hne : 2 - u ≠ 0) (hne1 : (2 - u) ^ 2 ≠ 0) :
    deriv (fun u ↦ 2 / (2 - u) + log (2 - u)) u = u / (2 - u) ^ 2 := by
  have hder : HasDerivAt (fun u ↦ 2 / (2 - u) + log (2 - u)) _ u :=
    ((hasDerivAt_const _ 2).fun_div ((hasDerivAt_id' _).const_sub 2) hne).fun_add (((hasDerivAt_id' _).const_sub 2).log hne)
  rw [hder.deriv]
  field_simp
  ring

/-- With u = 2y/(1 + y), the size distribution g(u) multiplied by du/dy equals 3y(1 + y)² exp(−3y). -/
theorem size_distribution_change_of_variable (y : ℝ) (hy : 0 < y) (hne : (2 - 2 * y / (1 + y)) ^ 5 ≠ 0)
    (hne1 : 2 - 2 * y / (1 + y) ≠ 0) :
    24 * (2 * y / (1 + y)) * (1 / (2 - 2 * y / (1 + y)) ^ 5) * exp ((-3) * (2 * y / (1 + y)) / (2 - 2 * y / (1 + y))) * deriv (fun y ↦ 2 * y / (1 + y)) y = 3 * y * (1 + y) ^ 2 * exp ((-3) * y) := by
  have hder : HasDerivAt (fun y ↦ 2 * y / (1 + y)) _ y :=
    ((hasDerivAt_id' _).const_mul 2).fun_div ((hasDerivAt_id' _).const_add 1) (by positivity)
  rw [hder.deriv]
  field_simp
  ring

end OstwaldRipeningOfMetalIslandsUnder
